# With E ≠ 0, the element ⟨S|Hⁿ|−S⟩ of H = −D Sz² + E(S₊² + S₋²) is first nonzero at n = S for integer S, and is always zero for half-integer S

For a single spin $S$ with $H=-D S_z^2+E(S_+^2+S_-^2)$, the element $\langle S|H^n|{-S}\rangle$ vanishes for $n<S$ and equals $E^S(2S)!$ at $n=S$ if $S$ is an integer. If $S$ is half-integer, it vanishes for every $n$. I know the picture: the transverse term moves $m$ in steps of two, so an integer spin needs $S$ steps to reverse and a half-integer spin never arrives. Can this be made rigorous, prefactor included, and checked by machine for all $S$ at once?

## Climbing two levels at a time

Yes. Both statements hold for all real $D$ and $E$, and for half-integer spin the amplitude of $e^{-itH}$ between the two extreme states is also zero at all times ($\hbar=1$).

Write $N=2S$ and label the levels $k=0,\dots,N$, with $m=k-N/2$. Since $S-m=N-k$ and $S+m+1=k+1$, the usual raising coefficient $\sqrt{(S-m)(S+m+1)}$ becomes

$$S_+|k\rangle=c_k|k+1\rangle,\qquad c_k=\sqrt{(k+1)(N-k)}.$$

Consider $\langle i|H|j\rangle$ with $i\ge j+2$. The term $S_z^2$ is diagonal and $S_-^2$ lowers, so only $S_+^2$ contributes:

$$\langle i|H|j\rangle=\begin{cases}E\,c_jc_{j+1}, & i=j+2,\\ 0, & i>j+2.\end{cases}$$

Let $a_n(i)=\langle i|H^n|0\rangle$, where $|0\rangle$ is the state $m=-S$. The claim is that $a_n(i)=0$ for $i>2n$, and that $a_n(2n)=E^n\prod_{k=0}^{2n-1}c_k$ whenever level $2n$ exists. For $n=0$ this says $\langle i|0\rangle=\delta_{i0}$. For the next power, use

$$a_{n+1}(i)=\sum_l\langle i|H|l\rangle\,a_n(l).$$

- If $i>2n+2$, terms with $l>2n$ vanish because $a_n(l)=0$, and terms with $l\le 2n$ vanish because the rise exceeds two.
- If $i=2n+2$, the same argument removes every term except $l=2n$, which supplies the factor $E\,c_{2n}c_{2n+1}$.

For integer $S$ the target is level $N=2S$. It lies above $2n$ when $n<S$, so the element is zero. At $n=S$ it is $E^S\prod_{k=0}^{N-1}c_k$, and

$$\prod_{k=0}^{N-1}c_k=\sqrt{\prod_{k=0}^{N-1}(k+1)\,\prod_{k=0}^{N-1}(N-k)}=\sqrt{N!\,N!}=N!.$$

The constant $D$ drops out at this order, because every factor of $H$ is needed for climbing.

## Parity separates the extreme states of a half-integer spin

Let $P|k\rangle=(-1)^k|k\rangle$. One ladder step changes the sign, so $PS_\pm=-S_\pm P$, and two steps restore it: $PS_\pm^2=S_\pm^2P$. As $P$ also commutes with the diagonal $S_z$, it commutes with $H$, and therefore with $U=H^n$ and $U=e^{-itH}$. Taking the element of $PU=UP$ from level $0$ to level $N$ gives

$$(-1)^N U_{N0}=U_{N0}.$$

For odd $N$ this reads $-U_{N0}=U_{N0}$, so $U_{N0}=0$.

## Reading the Lean theorems

The argument `N` is $2S$, and `Fin (N + 1)` indexes the $2S+1$ levels from $m=-S$ upwards. Index `0` is $m=-S$ and `Fin.last _` is $m=S$. Rows are final states and columns initial ones, so `(H N D E ^ n) (Fin.last N) 0` is $\langle S|H^n|{-S}\rangle$. `D` and `E`, the axial and transverse anisotropy constants, are real numbers of either sign.

- `integer_spin_tunnelling` takes a natural number `S`, sets `N` to `2 * S`, and gives the zeros for $n<S$ and the value at $n=S$. The case $S=0$ is included: the two states coincide and the element is $1$.
- `tunnelling_order` adds the hypothesis `E ≠ 0`, which means that a transverse anisotropy is present. `IsLeast` then says that $S$ is a power with a nonzero element and that no smaller power is.
- `half_integer_quenched` and `half_integer_no_transition` assume `Odd N`, which is half-integer spin, and treat the powers and the time evolution.

The spin matrices enter through their standard elements; the commutation relations are not derived from them. The model is one isolated spin in zero field with second-order anisotropy only. Within that model, which is a common starting point for molecular magnets, the result tells for which spins the transverse term can connect $m=-S$ to $m=S$, and at what power of $H$ this begins.

```lean
import Mathlib

open Matrix

namespace SpinTunnelling

noncomputable section

/-- The ladder coefficient between levels `k` and `k + 1` of a spin `N / 2`. -/
def ladder (N k : ℕ) : ℝ := Real.sqrt (((k : ℝ) + 1) * ((N : ℝ) - k))

/-- The matrix of `Sz` for spin `N / 2`; level `k` has magnetic quantum number `k - N / 2`. -/
def Sz (N : ℕ) : Matrix (Fin (N + 1)) (Fin (N + 1)) ℂ :=
  Matrix.diagonal fun k => ((k : ℕ) : ℂ) - (N : ℂ) / 2

/-- The raising operator of a spin `N / 2`. -/
def Sp (N : ℕ) : Matrix (Fin (N + 1)) (Fin (N + 1)) ℂ :=
  Matrix.of fun i j => if (i : ℕ) = j + 1 then (ladder N j : ℂ) else 0

/-- The lowering operator, the adjoint of the raising operator. -/
def Sm (N : ℕ) : Matrix (Fin (N + 1)) (Fin (N + 1)) ℂ := (Sp N)ᴴ

/-- The anisotropy Hamiltonian `-D Sz² + E (S₊² + S₋²)` of a spin `N / 2`. -/
def H (N : ℕ) (D E : ℝ) : Matrix (Fin (N + 1)) (Fin (N + 1)) ℂ :=
  (-(D : ℂ)) • Sz N ^ 2 + (E : ℂ) • (Sp N ^ 2 + Sm N ^ 2)

/-- The parity of the level number, `(-1)^k` on level `k`. -/
def parity (N : ℕ) : Matrix (Fin (N + 1)) (Fin (N + 1)) ℂ :=
  Matrix.diagonal fun k => (-1 : ℂ) ^ (k : ℕ)

/-- The matrix elements of the raising operator. -/
lemma Sp_apply (N : ℕ) (i j : Fin (N + 1)) :
    Sp N i j = if (i : ℕ) = j + 1 then (ladder N j : ℂ) else 0 := rfl

/-- The matrix elements of the lowering operator. -/
lemma Sm_apply (N : ℕ) (i j : Fin (N + 1)) :
    Sm N i j = if (j : ℕ) = i + 1 then (ladder N i : ℂ) else 0 := by
  rw [Sm, Matrix.conjTranspose_apply, Sp_apply]
  split_ifs <;> simp


/-- Between levels at least two steps apart, `H` raises only by exactly two steps, with
amplitude `E` times two ladder coefficients. -/
theorem H_raise (N : ℕ) (D E : ℝ) (i j : Fin (N + 1)) (h : (j : ℕ) + 2 ≤ i) :
    H N D E i j =
      if (i : ℕ) = j + 2 then (E : ℂ) * (ladder N j * ladder N (j + 1)) else 0 := by
  have hi := i.isLt
  have hne : i ≠ j := fun e => by rw [e] at h; omega
  have hz : (Sz N ^ 2) i j = 0 := by
    rw [Sz, Matrix.diagonal_pow, Matrix.diagonal_apply_ne _ hne]
  have hm : (Sm N ^ 2) i j = 0 := by
    rw [sq, Matrix.mul_apply]
    refine Finset.sum_eq_zero fun l _ => ?_
    rw [Sm_apply, Sm_apply]
    split_ifs <;> first | omega | simp
  have hp : (Sp N ^ 2) i j =
      if (i : ℕ) = j + 2 then (ladder N j * ladder N (j + 1) : ℂ) else 0 := by
    obtain ⟨l, hl⟩ : ∃ l : Fin (N + 1), (l : ℕ) = j + 1 := ⟨⟨j + 1, by omega⟩, rfl⟩
    rw [sq, Matrix.mul_apply, Finset.sum_eq_single l]
    · rw [Sp_apply, Sp_apply, if_pos hl, hl]
      split_ifs <;> first | omega | ring
    · intro b _ hb
      have hb' : (b : ℕ) ≠ l := fun h => hb (Fin.ext h)
      rw [Sp_apply N b j, if_neg (by omega), mul_zero]
    · simp
  rw [H, Matrix.add_apply, Matrix.smul_apply, Matrix.smul_apply, Matrix.add_apply, hz, hm, hp]
  split_ifs <;> simp

/-- From the lowest level, `H ^ n` reaches no level above `2n`, and it reaches level `2n` with
amplitude `E ^ n` times the product of the ladder coefficients passed. -/
theorem leading_amplitude (N : ℕ) (D E : ℝ) (n : ℕ) :
    (∀ i : Fin (N + 1), 2 * n < (i : ℕ) → (H N D E ^ n) i 0 = 0) ∧
    (∀ i : Fin (N + 1), (i : ℕ) = 2 * n →
      (H N D E ^ n) i 0 = (E : ℂ) ^ n * ∏ k ∈ Finset.range (2 * n), (ladder N k : ℂ)) := by
  induction n with
  | zero =>
    constructor
    · intro i hi
      have h0 : i ≠ 0 := fun e => by simp [e] at hi
      rw [pow_zero, Matrix.one_apply_ne h0]
    · intro i hi
      have h0 : i = 0 := Fin.ext (by simpa using hi)
      simp [h0]
  | succ n ih =>
    constructor
    · intro i hi
      rw [pow_succ', Matrix.mul_apply]
      refine Finset.sum_eq_zero fun l _ => ?_
      by_cases hl : 2 * n < (l : ℕ)
      · rw [ih.1 l hl, mul_zero]
      · rw [H_raise N D E i l (by omega), if_neg (by omega), zero_mul]
    · intro i hi
      have hi' := i.isLt
      obtain ⟨l, hl⟩ : ∃ l : Fin (N + 1), (l : ℕ) = 2 * n := ⟨⟨2 * n, by omega⟩, rfl⟩
      -- only the path through level `2n` survives
      rw [pow_succ', Matrix.mul_apply, Finset.sum_eq_single l]
      · rw [ih.2 l hl, H_raise N D E i l (by omega), if_pos (by omega), hl,
          show 2 * (n + 1) = 2 * n + 1 + 1 by ring, Finset.prod_range_succ,
          Finset.prod_range_succ]
        ring
      · intro b _ hb
        have hb' : (b : ℕ) ≠ l := fun h => hb (Fin.ext h)
        by_cases hlt : 2 * n < (b : ℕ)
        · rw [ih.1 b hlt, mul_zero]
        · rw [H_raise N D E i b (by omega), if_neg (by omega), zero_mul]
      · simp

/-- The product of all ladder coefficients of a spin `N / 2` is `N!`. -/
theorem prod_ladder (N : ℕ) :
    ∏ k ∈ Finset.range N, (ladder N k : ℂ) = (N.factorial : ℂ) := by
  -- reflecting the levels exchanges the two square-root factors
  have r : ∏ k ∈ Finset.range N, Real.sqrt ((N : ℝ) - k) =
      ∏ k ∈ Finset.range N, Real.sqrt ((k : ℝ) + 1) := by
    refine (Finset.prod_range_reflect (fun k : ℕ => Real.sqrt ((N : ℝ) - k)) N).symm.trans
      (Finset.prod_congr rfl fun k hk => ?_)
    have hk' := Finset.mem_range.mp hk
    have e : ((N - 1 - k : ℕ) : ℝ) + k + 1 = N := by
      exact_mod_cast (by omega : N - 1 - k + k + 1 = N)
    show Real.sqrt ((N : ℝ) - ((N - 1 - k : ℕ) : ℝ)) = Real.sqrt ((k : ℝ) + 1)
    congr 1
    linarith
  have h : ∏ k ∈ Finset.range N, ladder N k = (N.factorial : ℝ) := by
    have s : ∀ k ∈ Finset.range N,
        ladder N k = Real.sqrt ((k : ℝ) + 1) * Real.sqrt ((N : ℝ) - k) :=
      fun k _ => Real.sqrt_mul (by positivity) _
    rw [Finset.prod_congr rfl s, Finset.prod_mul_distrib, r, ← Finset.prod_mul_distrib,
      ← Finset.prod_range_add_one_eq_factorial, Nat.cast_prod]
    refine Finset.prod_congr rfl fun k _ => ?_
    rw [Real.mul_self_sqrt (by positivity)]
    push_cast
    ring
  rw [← Complex.ofReal_prod, h, Complex.ofReal_natCast]

/-- For integer spin `S`, the element of `H ^ n` from `m = -S` to `m = S` vanishes for `n < S`
and equals `E ^ S (2S)!` for `n = S`. -/
theorem integer_spin_tunnelling (S : ℕ) (D E : ℝ) :
    (∀ n < S, (H (2 * S) D E ^ n) (Fin.last _) 0 = 0) ∧
    (H (2 * S) D E ^ S) (Fin.last _) 0 = (E : ℂ) ^ S * ((2 * S).factorial : ℂ) := by
  constructor
  · intro n hn
    exact (leading_amplitude (2 * S) D E n).1 _ (by rw [Fin.val_last]; omega)
  · rw [(leading_amplitude (2 * S) D E S).2 _ (Fin.val_last _), prod_ladder]

/-- For integer spin `S` and `E ≠ 0`, the lowest power of `H` that connects `m = -S` to
`m = S` is exactly `S`. -/
theorem tunnelling_order (S : ℕ) (D E : ℝ) (hE : E ≠ 0) :
    IsLeast {n : ℕ | (H (2 * S) D E ^ n) (Fin.last _) 0 ≠ 0} S := by
  refine ⟨?_, fun n hn => not_lt.mp fun h => hn ((integer_spin_tunnelling S D E).1 n h)⟩
  show (H (2 * S) D E ^ S) (Fin.last _) 0 ≠ 0
  rw [(integer_spin_tunnelling S D E).2]
  exact mul_ne_zero (pow_ne_zero _ (Complex.ofReal_ne_zero.mpr hE))
    (Nat.cast_ne_zero.mpr (Nat.factorial_ne_zero _))

/-- An operator that anticommutes with `B` commutes with `B²`. -/
lemma commute_sq {R : Type*} [Ring R] {A B : R} (h : A * B = -(B * A)) :
    Commute A (B ^ 2) := by
  show A * B ^ 2 = B ^ 2 * A
  rw [sq, ← mul_assoc, h, neg_mul, mul_assoc, h, mul_neg, neg_neg, mul_assoc]

/-- The Hamiltonian conserves the parity of the level number. -/
theorem parity_commute (N : ℕ) (D E : ℝ) : Commute (parity N) (H N D E) := by
  have hz : Commute (parity N) (Sz N) := by
    show parity N * Sz N = Sz N * parity N
    rw [parity, Sz, Matrix.diagonal_mul_diagonal, Matrix.diagonal_mul_diagonal]
    exact congrArg Matrix.diagonal (funext fun k => mul_comm _ _)
  -- a single ladder step reverses the parity
  have hp : parity N * Sp N = -(Sp N * parity N) := by
    ext i j
    rw [Matrix.neg_apply, parity, Matrix.diagonal_mul, Matrix.mul_diagonal, Sp_apply]
    split_ifs with h
    · rw [h, pow_succ]
      ring
    · simp
  have hm : parity N * Sm N = -(Sm N * parity N) := by
    ext i j
    rw [Matrix.neg_apply, parity, Matrix.diagonal_mul, Matrix.mul_diagonal, Sm_apply]
    split_ifs with h
    · rw [h, pow_succ]
      ring
    · simp
  exact ((hz.pow_right 2).smul_right _).add_right
    (((commute_sq hp).add_right (commute_sq hm)).smul_right _)

/-- For odd `N`, an operator that conserves the level parity has no matrix element from the
lowest to the highest level. -/
lemma extreme_element_zero {N : ℕ} (hN : Odd N) {U : Matrix (Fin (N + 1)) (Fin (N + 1)) ℂ}
    (h : Commute (parity N) U) : U (Fin.last N) 0 = 0 := by
  have e := congrFun (congrFun h.eq (Fin.last N)) 0
  rw [parity, Matrix.diagonal_mul, Matrix.mul_diagonal] at e
  simp only [Fin.val_last, hN.neg_one_pow, Fin.val_zero, pow_zero] at e
  linear_combination (-1 / 2 : ℂ) * e

/-- For half-integer spin `N / 2`, with `N` odd, no power of `H` connects the lowest and the
highest magnetic level. -/
theorem half_integer_quenched (N : ℕ) (hN : Odd N) (D E : ℝ) (n : ℕ) :
    (H N D E ^ n) (Fin.last N) 0 = 0 :=
  extreme_element_zero hN ((parity_commute N D E).pow_right n)

/-- For half-integer spin the transition amplitude of `exp (-i t H)` from the lowest to the
highest magnetic level is zero at every time `t`. -/
theorem half_integer_no_transition (N : ℕ) (hN : Odd N) (D E t : ℝ) :
    (NormedSpace.exp ((-(Complex.I * t)) • H N D E)) (Fin.last N) 0 = 0 :=
  extreme_element_zero hN (((parity_commute N D E).smul_right _).exp_right)

end

end SpinTunnelling
```

```lean
#print axioms SpinTunnelling.tunnelling_order
#print axioms SpinTunnelling.half_integer_quenched
#print axioms SpinTunnelling.half_integer_no_transition
```

```
'SpinTunnelling.tunnelling_order' depends on axioms: [propext, Classical.choice, Quot.sound]
'SpinTunnelling.half_integer_quenched' depends on axioms: [propext, Classical.choice, Quot.sound]
'SpinTunnelling.half_integer_no_transition' depends on axioms: [propext, Classical.choice, Quot.sound]
```

## How the proof follows the derivation

`H_raise` is the case formula for $\langle i|H|j\rangle$. Its facts `hz` and `hm` remove the diagonal and lowering terms, and `hp` evaluates $S_+^2$ through the single intermediate level $j+1$.

`leading_amplitude` is the induction, with both halves of the claim carried together because the second needs the first. Rewriting with `pow_succ'` splits off one factor of $H$ on the left, and `Finset.sum_eq_single l` keeps only the path through level $2n$. The comparisons between level numbers are settled by `omega`.

`prod_ladder` proves $\prod c_k=N!$. It splits each square root into two factors and uses `Finset.prod_range_reflect` to turn $\prod\sqrt{N-k}$ into $\prod\sqrt{k+1}$, after which the roots pair up. `integer_spin_tunnelling` combines these two results.

For the other half, `commute_sq` is the algebraic fact that anticommuting with $B$ implies commuting with $B^2$. `parity_commute` applies it to $S_+$ and $S_-$. `extreme_element_zero` is the step from $-U_{N0}=U_{N0}$ to zero, stated for any $U$ that commutes with the parity, so the powers and the exponential each take one line.

## Two slips with factors of two, and one with the splitting

In the Lean statement, `H S D E` would describe a spin $S/2$; spin $S$ is `H (2 * S) D E`. In the physics, the transverse term is often written $E'(S_x^2-S_y^2)$, which equals $\tfrac{E'}{2}(S_+^2+S_-^2)$. The $E$ used here is then $E'/2$, and the leading element becomes $(E'/2)^S(2S)!$.

The number $E^S(2S)!$ is also not the tunnel splitting in general. For $S=1$ the element is $2E$, and the two levels formed from $m=\pm1$ are split by $4|E|$, twice its magnitude. For integer $S>1$ and $D\ne0$, leading-order perturbation theory in $E$ divides this product of couplings by energy differences of the intermediate levels, which depend on $D$; the splitting is twice the magnitude of the resulting effective coupling.

## The same structure in a numerical calculation

A program that builds the $(2S+1)$-dimensional matrix can test its ladder coefficients on the element between $m=-S$ and $m=S$: for $S=2$ and $E=1$, this element of $H^2$ must be $24$ for any $D$, while the same element of $H$ is zero.

Sorting the basis into even and odd $k$ splits $H$ into two blocks that can be diagonalised separately. For half-integer spin the extreme states lie in different blocks. The levels are then doubly degenerate, and an eigensolver given the full matrix may return arbitrary mixtures within each pair, which can look like tunnelling states. Diagonalising the blocks separately avoids this.
